import Mathlib

/-!
# Optimum voltage ratio and power of an oscillator transistor

An oscillator transistor is treated as a linear two-port with admittances yᵢⱼ and peak voltage phasors V₁, V₂ at angular frequency ω. Write A = V₂/V₁, w = y₂₁ + conj(y₁₂), wm = |w|, a11 = Re y₁₁ and a22 = Re y₂₂, the last three positive. The generated power P satisfies 2P/|V₁|² = wm²/(4·a22) − a11 − a22·|A−Aopt|², with optimum ratio Aopt = −w/(2·a22). A swing limit imposes |A| ≤ mm. Define rho and th by A = rho·Aopt·exp(j·th), and u = 2√(a11·a22)/wm.

In a common-source model with series gate resistance R, transconductance gm and output conductance g, set b = gm²R/(4g) and m = gm/g. Then u = f/fmax is frequency over the maximum oscillation frequency, and the optimum power is P₀(1−u²)/(1+bu²), where P₀ = gm²|V₁|²/(8g). A drain-to-source substrate branch has resistance r in series with capacitance Cd, and k = ωCd.
-/

open Real

namespace OptimumVoltageRatioAndPowerOf

/-- At the normalized frequency u = 1/√(2 + b), the normalized optimum power (1 − u²)/(1 + bu²) equals 1/2. -/
theorem half_power_frequency (b : ℝ) (hb : 0 < b) :
    (1 - (1 / √(2 + b)) ^ 2) / (1 + b * (1 / √(2 + b)) ^ 2) = 1 / 2 := by
  field_simp
  rw [Real.sq_sqrt (by positivity)]
  ring

/-- For a voltage ratio with modulus mm and the phase of Aopt, the completed-square expression for 2P/|V₁|² equals wm·mm − a11 − a22·mm². -/
theorem power_at_swing_limit (a11 a22 wm mm : ℝ) (ha11 : 0 < a11) (ha22 : 0 < a22) (hwm : 0 < wm) (hmm : 0 < mm) :
    wm ^ 2 / (4 * a22) - a11 - a22 * (mm - wm / (2 * a22)) ^ 2 = wm * mm - a11 - a22 * mm ^ 2 := by
  field_simp
  ring

/-- At the output conductance a22 = wm/(2·mm), where |Aopt| equals the limit mm, the unconstrained optimum and the swing-limited expression for 2P/|V₁|² have the same value. -/
theorem optimum_and_swing_limited_power_agree_at_crossover (a11 wm mm : ℝ) (ha11 : 0 < a11) (hwm : 0 < wm) (hmm : 0 < mm) :
    wm ^ 2 / (4 * (wm / (2 * mm))) - a11 = wm * mm - a11 - wm / (2 * mm) * mm ^ 2 := by
  field_simp
  ring

/-- At a22 = wm/(2·mm), the derivative of the unconstrained optimum of 2P/|V₁|² with respect to a22 is −mm², the coefficient of a22 in the swing-limited expression. -/
theorem optimum_power_slope_at_crossover (a11 wm mm : ℝ) (ha11 : 0 < a11) (hwm : 0 < wm) (hmm : 0 < mm) :
    deriv (fun a22 ↦ wm ^ 2 / (4 * a22) - a11) (wm / (2 * mm)) = -mm ^ 2 := by
  have hder : HasDerivAt (fun a22 ↦ wm ^ 2 / (4 * a22) - a11) _ (wm / (2 * mm)) :=
    ((hasDerivAt_const _ (wm ^ 2)).fun_div ((hasDerivAt_id' _).const_mul 4) (by positivity)).sub_const a11
  rw [hder.deriv]
  field_simp
  ring

/-- At fixed phase error th, the factor 2·rho·cos th − rho² − u², to which the power is proportional, has zero derivative with respect to the relative magnitude rho at rho = cos th. -/
theorem power_stationary_at_magnitude_cos_phase_error (u th : ℝ) (hu : 0 < u) :
    deriv (fun rho ↦ 2 * rho * cos th - rho ^ 2 - u ^ 2) (cos th) = 0 := by
  have hder : HasDerivAt (fun rho ↦ 2 * rho * cos th - rho ^ 2 - u ^ 2) _ (cos th) :=
    ((((hasDerivAt_id' _).const_mul 2).mul_const (cos th)).fun_sub ((hasDerivAt_id' _).fun_pow 2)).sub_const (u ^ 2)
  rw [hder.deriv]
  ring

/-- For the intrinsic gain m = gm/g, the difference between m² and 4(m − 1) is the square (m − 2)². -/
theorem intrinsic_gain_difference_is_square (m : ℝ) (hm : 0 < m) :
    m ^ 2 - 4 * (m - 1) = (m - 2) ^ 2 := by
  ring

/-- With s = k·r, half the susceptance k = ωCd minus the conductance k·s/(1 + s²) of the substrate branch equals k(1 − s)²/(2(1 + s²)). -/
theorem substrate_conductance_gap_to_half_susceptance (k r : ℝ) (hk : 0 < k) (hr : 0 < r) :
    k / 2 - k * (k * r) / (1 + (k * r) ^ 2) = k * (1 - k * r) ^ 2 / (2 * (1 + (k * r) ^ 2)) := by
  field_simp
  ring

end OptimumVoltageRatioAndPowerOf
